import Mathlib

/-!
# Carbon dioxide flux through a water layer with ionisation

CO₂ crosses a stagnant plane water layer as neutral molecules and ions, without electric current.

First, at local acid equilibrium, z is the CO₂ concentration at one face over its value for equal molecular and ionic flux; the other face is CO₂-free and water's self-ionisation neglected.

Next, self-ionisation is included and z is the local CO₂ concentration; K is its acidity constant, W water's ionic product; uh, ub, uo are diffusivities and hh, bb, oh concentrations of H⁺, HCO₃⁻, OH⁻; tB is HCO₃⁻'s transport number, fld the z-derivative of the potential in units of k_BT/e, G the ionic part of the effective diffusivity.

Last, ionisation has rate constant rk, ions are blocked at the faces and deviations from equilibrium are small; p is the CO₂ diffusivity, al the equilibrium ionic-to-molecular flux ratio, jj the carbon flux, L0 the thickness, x the position from mid-layer, lam the disequilibrium's decay length, mm half of L0/lam.
-/

open Real

namespace CarbonDioxideFluxThroughAWater

/-- The logarithmic derivative of the scaled carbon flux z + √z with respect to ln z is (1 + 2√z) / (2(1 + √z)). -/
theorem flux_scaling_exponent (z : ℝ) (hz : 0 < z) :
    z * deriv (fun z ↦ log (z + √z)) z = (1 + 2 * √z) / (2 * (1 + √z)) := by
  have hder : HasDerivAt (fun z ↦ log (z + √z)) _ z :=
    ((hasDerivAt_id' _).fun_add ((hasDerivAt_id' _).sqrt (by positivity))).log (by positivity)
  rw [hder.deriv]
  grind

/-- With the potential gradient that makes the current zero, diffusion and migration of HCO₃⁻ together give a flux of G per unit of negative CO₂ concentration gradient. -/
theorem bicarbonate_flux_coefficient_at_zero_current (K z uh ub uo W hh tB G bb oh fld : ℝ) (hK : 0 < K) (hz : 0 < z) (huh : 0 < uh)
    (hub : 0 < ub) (huo : 0 < uo) (hW : 0 < W) (ehh : hh = √(K * z + W))
    (etB : tB = ub * K * z / (uh * (K * z + W) + ub * K * z + uo * W))
    (eG : G = ub * K / hh * (1 - tB)) (ebb : bb = K * z / hh) (eoh : oh = W / hh)
    (efld : fld = (-(uh * deriv (fun z ↦ √(K * z + W)) z - ub * deriv (fun z ↦ K * z / √(K * z + W)) z - uo * deriv (fun z ↦ W / √(K * z + W)) z)) / (uh * hh + ub * bb + uo * oh)) :
    ub * (deriv (fun z ↦ K * z / √(K * z + W)) z - bb * fld) = G := by
  subst efld eoh ebb eG etB ehh
  have hder1 : HasDerivAt (fun z ↦ K * z / √(K * z + W)) _ z :=
    ((hasDerivAt_id' _).const_mul K).fun_div ((((hasDerivAt_id' _).const_mul K).add_const W).sqrt (by positivity)) (by positivity)
  have hder2 : HasDerivAt (fun z ↦ √(K * z + W)) _ z :=
    (((hasDerivAt_id' _).const_mul K).add_const W).sqrt (by positivity)
  have hder3 : HasDerivAt (fun z ↦ W / √(K * z + W)) _ z :=
    (hasDerivAt_const _ W).fun_div ((((hasDerivAt_id' _).const_mul K).add_const W).sqrt (by positivity)) (by positivity)
  rw [hder1.deriv, hder2.deriv, hder3.deriv]
  field_simp
  rw [Real.sq_sqrt (by positivity)]
  ring

/-- For the CO₂ profile at finite ionisation rate, the diffusive flux of neutral CO₂ at the face x = L0/2 equals the total carbon flux jj. -/
theorem molecular_flux_at_face_eq_total_flux (p al rk jj L0 : ℝ) (hp : 0 < p) (hal : 0 < al) (hrk : 0 < rk) (hjj : 0 < jj)
    (hL0 : 0 < L0) :
    p * deriv (fun x ↦ ((-jj) * √(p * al / (rk * (1 + al))) / p * sinh (x / √(p * al / (rk * (1 + al)))) / cosh (L0 / (2 * √(p * al / (rk * (1 + al))))) - jj * x / (al * p)) / (1 + 1 / al)) (L0 / 2) = -jj := by
  have hder : HasDerivAt (fun x ↦ ((-jj) * √(p * al / (rk * (1 + al))) / p * sinh (x / √(p * al / (rk * (1 + al)))) / cosh (L0 / (2 * √(p * al / (rk * (1 + al))))) - jj * x / (al * p)) / (1 + 1 / al)) _ (L0 / 2) :=
    (((((hasDerivAt_id' _).div_const (√(p * al / (rk * (1 + al))))).sinh.const_mul ((-jj) * √(p * al / (rk * (1 + al))) / p)).div_const (cosh (L0 / (2 * √(p * al / (rk * (1 + al))))))).fun_sub (((hasDerivAt_id' _).const_mul jj).div_const (al * p))).div_const (1 + 1 / al)
  rw [hder.deriv]
  field_simp
  ring

/-- Twice the deviation of the CO₂ concentration at the face x = −L0/2 equals jj·L0/p, the difference for purely molecular diffusion, times (1 + al·tanh(mm)/mm) / (1 + al). -/
theorem concentration_difference_at_finite_rate (p al rk jj L0 lam mm : ℝ) (hp : 0 < p) (hal : 0 < al) (hrk : 0 < rk) (hjj : 0 < jj)
    (hL0 : 0 < L0) (elam : lam = √(p * al / (rk * (1 + al)))) (emm : mm = L0 / (2 * lam)) :
    2 * (((-jj) * √(p * al / (rk * (1 + al))) / p * sinh ((-L0) / 2 / √(p * al / (rk * (1 + al)))) / cosh (L0 / (2 * √(p * al / (rk * (1 + al))))) - jj * ((-L0) / 2) / (al * p)) / (1 + 1 / al)) = jj * L0 / p * (1 + al * tanh mm / mm) / (1 + al) := by
  subst emm elam
  simp only [Real.sinh_eq, Real.cosh_eq, Real.tanh_eq_sinh_div_cosh]
  field_simp
  ring

end CarbonDioxideFluxThroughAWater
